import Mathlib

/-!
# Unequal level shifts of two equivalent orbitals with overlap

An electron with a real Hermitian Hamiltonian h is described by c1·φ₁+c2·φ₂, where φ₁ and φ₂ are real, normalised, linearly independent orbitals of equal energy a = ⟨φ₁|h|φ₁⟩ = ⟨φ₂|h|φ₂⟩. Their coupling is b = ⟨φ₁|h|φ₂⟩, their overlap is s = ⟨φ₁|φ₂⟩, and g = b−a·s. The theorems assume s>0; linear independence gives s<1. Dn is the combination's squared norm and Qr its energy expectation. The stationary values of Qr, taken as given, are the in-phase level Ep = (a+b)/(1+s), belonging to φ₁+φ₂, and the out-of-phase level Em = (a−b)/(1−s), belonging to φ₁−φ₂. For g<0 these are bonding and antibonding, respectively. Adding a constant w to h turns a into a+w and b into b+w·s. For independent electrons the energy is the sum of the occupied levels; n1 and n2 are the occupations of Ep and Em.
-/

open Real

namespace UnequalLevelShiftsOfTwoEquivalent

/-- The in-phase level is shifted from the orbital energy a by g/(1+s). -/
theorem in_phase_level_shift (a b s Ep g : ℝ) (hs : 0 < s) (eEp : Ep = (a + b) / (1 + s)) (eg : g = b - a * s) :
    Ep - a = g / (1 + s) := by
  subst eg eEp
  field_simp
  ring

/-- At the in-phase level, the off-diagonal coefficient b − Ep·s of the secular equations equals g/(1+s). -/
theorem secular_off_diagonal_at_in_phase_level (a b s Ep g : ℝ) (hs : 0 < s) (eEp : Ep = (a + b) / (1 + s)) (eg : g = b - a * s) :
    b - Ep * s = g / (1 + s) := by
  subst eg eEp
  field_simp
  ring

/-- The out-of-phase level is shifted from the orbital energy a by −g/(1−s). -/
theorem out_of_phase_level_shift (a b s Em g : ℝ) (hs : 0 < s) (hne : 1 - s ≠ 0) (eEm : Em = (a - b) / (1 - s))
    (eg : g = b - a * s) :
    Em - a = (-g) / (1 - s) := by
  subst eg eEm
  field_simp
  ring

/-- At the out-of-phase level, the off-diagonal coefficient b − Em·s of the secular equations equals g/(1−s). -/
theorem secular_off_diagonal_at_out_of_phase_level (a b s Em g : ℝ) (hs : 0 < s) (hne : 1 - s ≠ 0) (eEm : Em = (a - b) / (1 - s))
    (eg : g = b - a * s) :
    b - Em * s = g / (1 - s) := by
  subst eg eEm
  field_simp
  ring

/-- If Ep differs from a, the ratio of the signed rise Em − a of the out-of-phase level to the signed fall a − Ep of the in-phase level is (1+s)/(1−s). -/
theorem ratio_of_level_shifts (a b s Em Ep : ℝ) (hs : 0 < s) (hne : 1 - s ≠ 0) (hne1 : a - Ep ≠ 0)
    (eEm : Em = (a - b) / (1 - s)) (eEp : Ep = (a + b) / (1 + s)) :
    (Em - a) / (a - Ep) = (1 + s) / (1 - s) := by
  subst eEp eEm
  grind

/-- The out-of-phase level minus the in-phase level equals −2g/(1−s²). -/
theorem gap_between_levels (a b s Em Ep g : ℝ) (hs : 0 < s) (hne : 1 - s ≠ 0) (hne1 : 1 - s ^ 2 ≠ 0)
    (eEm : Em = (a - b) / (1 - s)) (eEp : Ep = (a + b) / (1 + s)) (eg : g = b - a * s) :
    Em - Ep = (-2) * g / (1 - s ^ 2) := by
  subst eg eEp eEm
  field_simp
  ring

/-- For a combination with positive coefficients c1 and c2, the energy expectation minus the orbital energy a equals 2·c1·c2·g divided by the squared norm. -/
theorem energy_expectation_shift_of_combination (a b s c1 c2 Dn Qr g : ℝ) (hs : 0 < s) (hc1 : 0 < c1) (hc2 : 0 < c2)
    (eDn : Dn = c1 ^ 2 + c2 ^ 2 + 2 * s * c1 * c2)
    (eQr : Qr = (a * (c1 ^ 2 + c2 ^ 2) + 2 * b * c1 * c2) / Dn) (eg : g = b - a * s) :
    Qr - a = 2 * c1 * c2 * g / Dn := by
  subst eg eQr eDn
  field_simp
  ring

/-- Replacing a by a + w and b by b + w·s changes the in-phase level by w. -/
theorem in_phase_level_moves_with_energy_zero (a b w s Ep : ℝ) (hs : 0 < s) (eEp : Ep = (a + b) / (1 + s)) :
    (a + w + (b + w * s)) / (1 + s) = Ep + w := by
  subst eEp
  field_simp
  ring

/-- Replacing a by a + w and b by b + w·s changes the out-of-phase level by w. -/
theorem out_of_phase_level_moves_with_energy_zero (a b w s Em : ℝ) (hs : 0 < s) (hne : 1 - s ≠ 0) (eEm : Em = (a - b) / (1 - s)) :
    (a + w - (b + w * s)) / (1 - s) = Em + w := by
  subst eEm
  field_simp
  ring

/-- The sum of the two levels, measured from 2a, equals −2·s·g/(1−s²). -/
theorem sum_of_levels (a b s Em Ep g : ℝ) (hs : 0 < s) (hne : 1 - s ≠ 0) (hne1 : 1 - s ^ 2 ≠ 0)
    (eEm : Em = (a - b) / (1 - s)) (eEp : Ep = (a + b) / (1 + s)) (eg : g = b - a * s) :
    Ep + Em - 2 * a = (-2) * s * g / (1 - s ^ 2) := by
  subst eg eEp eEm
  field_simp
  ring

/-- For positive occupations n1 of the in-phase level and n2 of the out-of-phase level, the sum of the electrons' shifts from a equals g·(n1·(1−s) − n2·(1+s))/(1−s²). -/
theorem configuration_energy_from_occupations (a b s n1 n2 Em Ep g : ℝ) (hs : 0 < s) (hn1 : 0 < n1) (hn2 : 0 < n2) (hne : 1 - s ≠ 0)
    (hne1 : 1 - s ^ 2 ≠ 0) (eEm : Em = (a - b) / (1 - s)) (eEp : Ep = (a + b) / (1 + s))
    (eg : g = b - a * s) :
    n1 * (Ep - a) + n2 * (Em - a) = g * (n1 * (1 - s) - n2 * (1 + s)) / (1 - s ^ 2) := by
  subst eg eEp eEm
  field_simp
  ring

/-- With two electrons in the in-phase level and one in the out-of-phase level, the energy measured from 3a equals g·(1−3s)/(1−s²). -/
theorem three_electron_configuration_energy (a b s Em Ep g : ℝ) (hs : 0 < s) (hne : 1 - s ≠ 0) (hne1 : 1 - s ^ 2 ≠ 0)
    (eEm : Em = (a - b) / (1 - s)) (eEp : Ep = (a + b) / (1 + s)) (eg : g = b - a * s) :
    2 * Ep + Em - 3 * a = g * (1 - 3 * s) / (1 - s ^ 2) := by
  subst eg eEp eEm
  field_simp
  ring

end UnequalLevelShiftsOfTwoEquivalent
